import Mathlib

/-!
# Force, hop-length and temperature exponents of electromigration drift

An atom in a line interface hops between neighbouring sites of a periodic chain under a uniform electromigration force. Successive hops are independent, the saddle point lies midway between two sites, and the hop rates follow Boltzmann factors. These premises give the drift velocity (2·d/b)·sinh(f·b/(2·q)), which is taken as the starting point here.

Here b is the hop length (the site spacing), f the force, taken as positive along the drift, and q = kT the thermal energy. In the force and hop-length exponents, d is the diffusion coefficient at zero force. In the thermal-energy exponent, that coefficient is d·exp(−w/q), where d is the constant diffusion prefactor and w the hop barrier at zero force. An exponent is the derivative of the logarithm of the velocity with respect to a parameter, multiplied by that parameter.
-/

open Real

namespace ForceHopLengthAndTemperatureExponents

/-- With hop length, diffusion coefficient and thermal energy held fixed, the exponent of the drift velocity in the force is (f·b/(2·q))·coth(f·b/(2·q)). -/
theorem drift_velocity_force_exponent (b d f q : ℝ) (hb : 0 < b) (hd : 0 < d) (hf : 0 < f) (hq : 0 < q) :
    f * deriv (fun f ↦ log (2 * d / b * sinh (f * b / (2 * q)))) f = f * b / (2 * q) * cosh (f * b / (2 * q)) / sinh (f * b / (2 * q)) := by
  have hder : HasDerivAt (fun f ↦ log (2 * d / b * sinh (f * b / (2 * q)))) _ f :=
    ((((hasDerivAt_id' _).mul_const b).div_const (2 * q)).sinh.const_mul (2 * d / b)).log (by positivity)
  rw [hder.deriv]
  field_simp

/-- With diffusion coefficient, force and thermal energy held fixed, the exponent of the drift velocity in the hop length is (f·b/(2·q))·coth(f·b/(2·q)) − 1. -/
theorem drift_velocity_hop_length_exponent_at_fixed_diffusion (b d f q : ℝ) (hb : 0 < b) (hd : 0 < d) (hf : 0 < f) (hq : 0 < q) :
    b * deriv (fun b ↦ log (2 * d / b * sinh (f * b / (2 * q)))) b = f * b / (2 * q) * cosh (f * b / (2 * q)) / sinh (f * b / (2 * q)) - 1 := by
  have hder : HasDerivAt (fun b ↦ log (2 * d / b * sinh (f * b / (2 * q)))) _ b :=
    (((hasDerivAt_const _ (2 * d)).fun_div (hasDerivAt_id' _) (by positivity)).fun_mul (((hasDerivAt_id' _).const_mul f).div_const (2 * q)).sinh).log (by positivity)
  rw [hder.deriv]
  field_simp
  ring

/-- For thermally activated diffusion with constant prefactor, barrier, force and hop length, the exponent of the drift velocity in the thermal energy is w/q − (f·b/(2·q))·coth(f·b/(2·q)). -/
theorem activated_drift_velocity_thermal_energy_exponent (b d f q w : ℝ) (hb : 0 < b) (hd : 0 < d) (hf : 0 < f) (hq : 0 < q) (hw : 0 < w) :
    q * deriv (fun q ↦ log (2 * d / b * exp ((-w) / q) * sinh (f * b / (2 * q)))) q = w / q - f * b / (2 * q) * cosh (f * b / (2 * q)) / sinh (f * b / (2 * q)) := by
  have hder : HasDerivAt (fun q ↦ log (2 * d / b * exp ((-w) / q) * sinh (f * b / (2 * q)))) _ q :=
    ((((hasDerivAt_const _ (-w)).fun_div (hasDerivAt_id' _) (by positivity)).exp.const_mul (2 * d / b)).fun_mul ((hasDerivAt_const _ (f * b)).fun_div ((hasDerivAt_id' _).const_mul 2) (by positivity)).sinh).log (by positivity)
  rw [hder.deriv]
  field_simp
  ring

end ForceHopLengthAndTemperatureExponents
